import Mathlib

/-!
# Filling a through-silicon via at constant and ramped current

A blind via of depth L is filled with metal from its bottom by electroplating. Ions reach the metal by one-dimensional, quasi-steady diffusion with coefficient D, through an external layer of thickness d and the open part of the via. The sidewalls are inert.

C is the ion concentration at the outer edge of the layer, el the total diffusion distance (layer thickness plus open depth), and J the constant ion flux towards the metal, in moles per area and time. The concentration profile is linear, and the column stores C·el − J·el²/(2D) ions per cross-sectional area, in moles.

With κ = Ω·D·C, where Ω is the molar volume of the metal, the shortest fill time is L(L + d)/κ at constant current and (L²/2 + d·L)/κ for a current ramp that keeps the surface concentration at zero. A thinned layer has thickness d − L/2, with d ≥ L/2.
-/

open Real

namespace FillingAThroughSiliconViaAt

/-- The shortest constant-current fill time under a layer thinned by half the via depth equals the ramp's fill time under the original layer. Both times are written multiplied by κ. -/
theorem thinned_layer_constant_current_time_eq_ramp_time (L d : ℝ) (hL : 0 < L) (hd : 0 < d) :
    L * (L + (d - L / 2)) = L ^ 2 / 2 + d * L := by
  ring

/-- At constant flux, the derivative of the stored amount of ions per area with respect to the diffusion distance is C − J·el/D, the ion concentration at the metal surface. -/
theorem deriv_stored_ions_eq_surface_concentration (C el D J : ℝ) (hC : 0 < C) (hel : 0 < el) (hD : 0 < D) (hJ : 0 < J) :
    deriv (fun el ↦ C * el - J * el ^ 2 / (2 * D)) el = C - J * el / D := by
  have hder : HasDerivAt (fun el ↦ C * el - J * el ^ 2 / (2 * D)) _ el :=
    ((hasDerivAt_id' _).const_mul C).fun_sub ((((hasDerivAt_id' _).fun_pow 2).const_mul J).div_const (2 * D))
  rw [hder.deriv]
  ring

end FillingAThroughSiliconViaAt
